import Mathlib

/-!
# Elastic moduli and the stress in a spherical misfitting inclusion

An unbounded, homogeneous and isotropic solid obeys linear elasticity at small strain. An inclusion with the same moduli is bonded to it, and there is no remote load. Cut free, the inclusion would take the uniform normal strain ee in every direction without stress; ee > 0 means that it is too large for its hole. Y is Young's modulus and v is Poisson's ratio, both taken as positive. Gs is the shear modulus, Ks the bulk modulus and ls the first Lamé constant, each given by Y and v. For a spherical inclusion, the radial displacement inside is A0 times the distance from the centre. Tension counts as positive.
-/

open Real

namespace ElasticModuliAndTheStressIn

/-- Three times the bulk modulus, divided by the longitudinal modulus ls + 2 Gs, equals (1 + v)/(1 − v). -/
theorem three_bulk_moduli_over_longitudinal_modulus (Y v Gs Ks ls : ℝ) (hY : 0 < Y) (hv : 0 < v) (hne : 3 * (1 - 2 * v) ≠ 0)
    (hne1 : (1 + v) * (1 - 2 * v) ≠ 0) (hne2 : ls + 2 * Gs ≠ 0) (hne3 : 1 - v ≠ 0)
    (eGs : Gs = Y / (2 * (1 + v))) (eKs : Ks = Y / (3 * (1 - 2 * v)))
    (els : ls = Y * v / ((1 + v) * (1 - 2 * v))) :
    3 * Ks / (ls + 2 * Gs) = (1 + v) / (1 - v) := by
  subst els eKs eGs
  grind

/-- With the displacement coefficient A0 = 3 Ks ee/(3 Ks + 4 Gs), the normal stress 3 Ks (A0 − ee) inside the spherical inclusion equals −2 Y ee/(3 (1 − v)). -/
theorem stress_inside_spherical_inclusion (Y ee v Gs Ks A0 : ℝ) (hY : 0 < Y) (hee : 0 < ee) (hv : 0 < v)
    (hne : 3 * (1 - 2 * v) ≠ 0) (hne1 : 3 * Ks + 4 * Gs ≠ 0) (hne2 : 3 * (1 - v) ≠ 0)
    (eGs : Gs = Y / (2 * (1 + v))) (eKs : Ks = Y / (3 * (1 - 2 * v)))
    (eA0 : A0 = 3 * Ks * ee / (3 * Ks + 4 * Gs)) :
    3 * Ks * (A0 - ee) = (-2) * Y * ee / (3 * (1 - v)) := by
  subst eA0 eKs eGs
  grind

end ElasticModuliAndTheStressIn
